import Mathlib

/-!
# Elliptic coordinates for a confocal elliptical memory cell

A gate-all-around memory cell is modelled as two long conducting cylinders, channel and gate, whose elliptical cross-sections share their centre, axis directions and foci. Points of the cross-section have Cartesian coordinates x = f · cosh u · cos v along the long axis and y = f · sinh u · sin v along the short axis. Here f is the distance from the centre to each focus. The coordinate u labels the confocal ellipses, with semi-axes f · cosh u and f · sinh u, and v is the parameter that runs around each ellipse, which in general differs from the polar angle. f, u and v are taken as positive.
-/

open Real

namespace EllipticCoordinatesForAConfocalElliptical

/-- The squared scale factor in the v direction, (∂x/∂v)² + (∂y/∂v)², equals (f · sinh u · cos v)² + (f · cosh u · sin v)². -/
theorem sq_scale_factor_along_v (f u v : ℝ) (hf : 0 < f) (hu : 0 < u) (hv : 0 < v) :
    (deriv (fun v ↦ f * cosh u * cos v) v) ^ 2 + (deriv (fun v ↦ f * sinh u * sin v) v) ^ 2 = (f * sinh u * cos v) ^ 2 + (f * cosh u * sin v) ^ 2 := by
  have hder1 : HasDerivAt (fun v ↦ f * cosh u * cos v) _ v :=
    (hasDerivAt_id' _).cos.const_mul (f * cosh u)
  have hder2 : HasDerivAt (fun v ↦ f * sinh u * sin v) _ v :=
    (hasDerivAt_id' _).sin.const_mul (f * sinh u)
  rw [hder1.deriv, hder2.deriv]
  ring

/-- The u and v coordinate directions are perpendicular, in the form (∂x/∂u)(∂x/∂v) = −(∂y/∂u)(∂y/∂v). -/
theorem u_and_v_directions_orthogonal (f u v : ℝ) (hf : 0 < f) (hu : 0 < u) (hv : 0 < v) :
    deriv (fun u ↦ f * cosh u * cos v) u * deriv (fun v ↦ f * cosh u * cos v) v = (-deriv (fun u ↦ f * sinh u * sin v) u) * deriv (fun v ↦ f * sinh u * sin v) v := by
  have hder1 : HasDerivAt (fun u ↦ f * cosh u * cos v) _ u :=
    ((hasDerivAt_id' _).cosh.const_mul f).mul_const (cos v)
  have hder2 : HasDerivAt (fun v ↦ f * cosh u * cos v) _ v :=
    (hasDerivAt_id' _).cos.const_mul (f * cosh u)
  have hder3 : HasDerivAt (fun u ↦ f * sinh u * sin v) _ u :=
    ((hasDerivAt_id' _).sinh.const_mul f).mul_const (sin v)
  have hder4 : HasDerivAt (fun v ↦ f * sinh u * sin v) _ v :=
    (hasDerivAt_id' _).sin.const_mul (f * sinh u)
  rw [hder1.deriv, hder2.deriv, hder3.deriv, hder4.deriv]
  ring

end EllipticCoordinatesForAConfocalElliptical
